import Mathlib

/-!
# Hydrogen in a uniform magnetic field: scaling of the Hamiltonian and the potential in the plane z = 0

A nonrelativistic, spinless electron moves around a fixed proton in a uniform magnetic field γ along z, with L_z = 0. In atomic units its Hamiltonian is H = (momentum)²/2 − 1/(distance from the nucleus) + γ²(distance from the z axis)²/8. Put w = γ^(−1/3). The symbols r, rho and p are scaled quantities: the actual distance from the nucleus is w²·r, the distance from the axis is w²·rho, and the magnitude of the momentum is p/w.

At negative scaled energy ε = w²E, where E is the energy, om denotes √(−2ε). Scaled semiparabolic coordinates μ, ν satisfy μν = rho and μ² + ν² = 2r. They remove the Coulomb singularity and give motion in the potential U = om²(μ² + ν²)/2 + μ²ν²(μ² + ν²)/8. The symbol rr is √(μ² + ν²), the distance from the origin in the (μ, ν) plane. All variables in the theorems are positive.
-/

open Real

namespace HydrogenInAUniformMagneticField

/-- With distances w²·r and w²·rho, momentum p/w and field γ = 1/w³, the classical Hamiltonian multiplied by w² equals p²/2 − 1/r + rho²/8, which does not contain the field. -/
theorem scaled_hamiltonian_independent_of_field (r rho p w : ℝ) (hr : 0 < r) (hrho : 0 < rho) (hp : 0 < p) (hw : 0 < w) :
    w ^ 2 * ((p / w) ^ 2 / 2 - 1 / (w ^ 2 * r) + (1 / w ^ 3) ^ 2 * (w ^ 2 * rho) ^ 2 / 8) = p ^ 2 / 2 - 1 / r + rho ^ 2 / 8 := by
  field_simp

/-- On the line μ = ν = rr/√2, which corresponds to the plane z = 0, the scaled potential U equals om²·rr²/2 + rr⁶/32. -/
theorem semiparabolic_potential_in_plane_z_zero (om rr : ℝ) (hom : 0 < om) (hrr : 0 < rr) :
    om ^ 2 * (((rr + 0) / √2) ^ 2 + ((rr - 0) / √2) ^ 2) / 2 + ((rr + 0) / √2) ^ 2 * ((rr - 0) / √2) ^ 2 * (((rr + 0) / √2) ^ 2 + ((rr - 0) / √2) ^ 2) / 8 = om ^ 2 * rr ^ 2 / 2 + rr ^ 6 / 32 := by
  grind

end HydrogenInAUniformMagneticField
